import Mathlib

/-!
# Silylene loss to the walls by diffusion and reaction between parallel plates

Silylene (SiH₂) is produced uniformly, at rate Gs per volume, between identical plates at x = ±Ls/2. It diffuses with diffusivity Ds and reacts in the gas at first-order rate Ks. Each plate consumes a flux equal to the wall loss speed hs times the local density. The reaction-diffusion length is qs = √(Ds/Ks); us = Ls/(2qs) and lams = Ds/(qs·hs).

The steady density is n(x) = (Gs/Ks)(1−P(x)), where P(x) = cosh(x/qs)/(cosh us + lams·sinh us) is the probability that a radical born at x is consumed by a plate. Both plates together consume the fraction fsym of the production. These closed forms are taken as given. The mean residence time without gas-phase loss is taus. With mean thermal speed v̄, rho is the transport length 3Ds/v̄ divided by qs. For surface loss probability β, hs = βv̄/(4−2β), giving lams = 2(2−β)·rho/(3β).
-/

open Real

namespace SilyleneLossToTheWallsBy

/-- For the density profile n, the diffusive flux −Ds·n′ into the plate at x = Ls/2 equals hs times the density there. -/
theorem density_satisfies_right_wall_condition (Ls qs Ds hs Gs : ℝ) (hLs : 0 < Ls) (hqs : 0 < qs) (hDs : 0 < Ds) (hhs : 0 < hs)
    (hGs : 0 < Gs) :
    (-Ds) * deriv (fun x ↦ Gs / (Ds / qs ^ 2) * (1 - 1 / (cosh (Ls / (2 * qs)) + Ds / (qs * hs) * sinh (Ls / (2 * qs))) * cosh (x / qs))) (Ls / 2) = hs * (Gs / (Ds / qs ^ 2) * (1 - 1 / (cosh (Ls / (2 * qs)) + Ds / (qs * hs) * sinh (Ls / (2 * qs))) * cosh (Ls / 2 / qs))) := by
  have hder : HasDerivAt (fun x ↦ Gs / (Ds / qs ^ 2) * (1 - 1 / (cosh (Ls / (2 * qs)) + Ds / (qs * hs) * sinh (Ls / (2 * qs))) * cosh (x / qs))) _ (Ls / 2) :=
    ((((hasDerivAt_id' _).div_const qs).cosh.const_mul (1 / (cosh (Ls / (2 * qs)) + Ds / (qs * hs) * sinh (Ls / (2 * qs))))).const_sub 1).const_mul (Gs / (Ds / qs ^ 2))
  rw [hder.deriv]
  field_simp
  ring

/-- For the density profile n, the diffusive flux −Ds·n′ into the plate at x = Ls/2 equals Gs·qs·tanh us/(1 + lams·tanh us). -/
theorem flux_into_right_plate (Ls qs Ds hs Gs lams us : ℝ) (hLs : 0 < Ls) (hqs : 0 < qs) (hDs : 0 < Ds) (hhs : 0 < hs)
    (hGs : 0 < Gs) (elams : lams = Ds / (qs * hs)) (eus : us = Ls / (2 * qs)) :
    (-Ds) * deriv (fun x ↦ Gs / (Ds / qs ^ 2) * (1 - 1 / (cosh (Ls / (2 * qs)) + Ds / (qs * hs) * sinh (Ls / (2 * qs))) * cosh (x / qs))) (Ls / 2) = Gs * qs * tanh us / (1 + lams * tanh us) := by
  subst eus elams
  have hder : HasDerivAt (fun x ↦ Gs / (Ds / qs ^ 2) * (1 - 1 / (cosh (Ls / (2 * qs)) + Ds / (qs * hs) * sinh (Ls / (2 * qs))) * cosh (x / qs))) _ (Ls / 2) :=
    ((((hasDerivAt_id' _).div_const qs).cosh.const_mul (1 / (cosh (Ls / (2 * qs)) + Ds / (qs * hs) * sinh (Ls / (2 * qs))))).const_sub 1).const_mul (Gs / (Ds / qs ^ 2))
  rw [hder.deriv]
  rw [Real.tanh_eq_sinh_div_cosh]
  field_simp

/-- The reciprocal of the collected fraction fsym = (2qs/Ls)·tanh us/(1 + Ds·tanh us/(qs·hs)) is the sum of a diffusion term us/tanh us and a surface term Ks·Ls/(2hs). -/
theorem inverse_collected_fraction_eq_diffusion_term_add_surface_term (Ls qs Ds hs Ks us fsym : ℝ) (hLs : 0 < Ls) (hqs : 0 < qs) (hDs : 0 < Ds) (hhs : 0 < hs)
    (eKs : Ks = Ds / qs ^ 2) (eus : us = Ls / (2 * qs))
    (efsym : fsym = 2 * qs / Ls * tanh us / (1 + Ds * tanh us / (qs * hs))) :
    1 / fsym = us / tanh us + Ks * Ls / (2 * hs) := by
  subst efsym eus eKs
  rw [Real.tanh_eq_sinh_div_cosh]
  field_simp

/-- At the plate x = Ls/2, the function P satisfies Ds·P′ = hs·(1 − P). -/
theorem wall_loss_probability_satisfies_right_wall_condition (Ls qs Ds hs : ℝ) (hLs : 0 < Ls) (hqs : 0 < qs) (hDs : 0 < Ds) (hhs : 0 < hs) :
    Ds * deriv (fun x ↦ 1 / (cosh (Ls / (2 * qs)) + Ds / (qs * hs) * sinh (Ls / (2 * qs))) * cosh (x / qs)) (Ls / 2) = hs * (1 - 1 / (cosh (Ls / (2 * qs)) + Ds / (qs * hs) * sinh (Ls / (2 * qs))) * cosh (Ls / 2 / qs)) := by
  have hder : HasDerivAt (fun x ↦ 1 / (cosh (Ls / (2 * qs)) + Ds / (qs * hs) * sinh (Ls / (2 * qs))) * cosh (x / qs)) _ (Ls / 2) :=
    ((hasDerivAt_id' _).div_const qs).cosh.const_mul (1 / (cosh (Ls / (2 * qs)) + Ds / (qs * hs) * sinh (Ls / (2 * qs))))
  rw [hder.deriv]
  field_simp
  ring

/-- The sum us²/3 + us·lams equals the gas-phase loss rate Ks times the residence time taus = Ls²/(12Ds) + Ls/(2hs). -/
theorem narrow_gap_terms_eq_loss_rate_mul_residence_time (Ls qs Ds hs Ks lams taus us : ℝ) (hLs : 0 < Ls) (hqs : 0 < qs) (hDs : 0 < Ds)
    (hhs : 0 < hs) (eKs : Ks = Ds / qs ^ 2) (elams : lams = Ds / (qs * hs))
    (etaus : taus = Ls ^ 2 / (12 * Ds) + Ls / (2 * hs)) (eus : us = Ls / (2 * qs)) :
    us ^ 2 / 3 + us * lams = Ks * taus := by
  subst eus etaus elams eKs
  field_simp
  ring

/-- The expression 2(2 − β)·rho/(3β) for lams equals 1 at β = 4rho/(3 + 2rho). -/
theorem lambda_eq_one_at_threshold_loss_probability (rho : ℝ) (hrho : 0 < rho) :
    2 * (2 - 4 * rho / (3 + 2 * rho)) / (3 * (4 * rho / (3 + 2 * rho))) * rho = 1 := by
  field_simp
  ring

end SilyleneLossToTheWallsBy
